import Mathlib

/-!
# Discharge of an SRAM cell node and its resistances from settled readings

The high node of an SRAM cell has constant capacitance Cs to ground and starts at the supply voltage Vs. During a write pulse, the access transistor is modelled as a resistor Ras to a bitline at 0 V, and the pull-up as a resistor Rps to the supply. The node voltage V obeys the current balance Cs·dV/dt = (Vs − V)/Rps − V/Ras, where t is the time since the pulse began. Cs, Vs, Ras and Rps are positive.

Vfs = Vs·Ras/(Ras + Rps) is the settled node voltage, and Ifs = Vs/(Ras + Rps) is the settled current through both resistors, with the feedback opened. The time constant is taus = Cs·Ras·Rps/(Ras + Rps), and Vt = Vfs + (Vs − Vfs)·exp(−t/taus) is the node voltage at time t. The theorems take these four expressions as given.
-/

open Real

namespace DischargeOfAnSramCellNode

/-- At every time t > 0, the exponential node voltage satisfies the current balance: the capacitance times its time derivative equals the pull-up current (Vs − Vt)/Rps minus the access current Vt/Ras. -/
theorem exponential_voltage_satisfies_current_balance (t Cs Ras Rps Vs Vfs taus Vt : ℝ) (ht : 0 < t) (hCs : 0 < Cs) (hRas : 0 < Ras)
    (hRps : 0 < Rps) (hVs : 0 < Vs) (eVfs : Vfs = Vs * Ras / (Ras + Rps))
    (etaus : taus = Cs * Ras * Rps / (Ras + Rps))
    (eVt : Vt = Vfs + (Vs - Vfs) * exp ((-t) / taus)) :
    Cs * deriv (fun t ↦ Vs * Ras / (Ras + Rps) + (Vs - Vs * Ras / (Ras + Rps)) * exp ((-t) / (Cs * Ras * Rps / (Ras + Rps)))) t = (Vs - Vt) / Rps - Vt / Ras := by
  subst eVt etaus eVfs
  have hder : HasDerivAt (fun t ↦ Vs * Ras / (Ras + Rps) + (Vs - Vs * Ras / (Ras + Rps)) * exp ((-t) / (Cs * Ras * Rps / (Ras + Rps)))) _ t :=
    (((hasDerivAt_id' _).fun_neg.div_const (Cs * Ras * Rps / (Ras + Rps))).exp.const_mul (Vs - Vs * Ras / (Ras + Rps))).const_add (Vs * Ras / (Ras + Rps))
  rw [hder.deriv]
  field_simp
  ring

/-- At t = 0, the exponential node voltage equals the supply voltage Vs. -/
theorem exponential_voltage_starts_at_supply (Cs Ras Rps Vs : ℝ) (hCs : 0 < Cs) (hRas : 0 < Ras) (hRps : 0 < Rps) (hVs : 0 < Vs) :
    Vs * Ras / (Ras + Rps) + (Vs - Vs * Ras / (Ras + Rps)) * exp ((-0) / (Cs * Ras * Rps / (Ras + Rps))) = Vs := by
  norm_num

/-- The settled node voltage divided by the settled current equals the access resistance Ras. -/
theorem access_resistance_from_settled_readings (Ras Rps Vs Ifs Vfs : ℝ) (hRas : 0 < Ras) (hRps : 0 < Rps) (hVs : 0 < Vs)
    (eIfs : Ifs = Vs / (Ras + Rps)) (eVfs : Vfs = Vs * Ras / (Ras + Rps)) :
    Vfs / Ifs = Ras := by
  subst eVfs eIfs
  field_simp

/-- The settled voltage drop across the pull-up, Vs − Vfs, divided by the settled current equals the pull-up resistance Rps. -/
theorem pull_up_resistance_from_settled_readings (Ras Rps Vs Ifs Vfs : ℝ) (hRas : 0 < Ras) (hRps : 0 < Rps) (hVs : 0 < Vs)
    (eIfs : Ifs = Vs / (Ras + Rps)) (eVfs : Vfs = Vs * Ras / (Ras + Rps)) :
    (Vs - Vfs) / Ifs = Rps := by
  subst eVfs eIfs
  field_simp
  ring

end DischargeOfAnSramCellNode
